# Trace-one Hermitian projectors on a qubit correspond to real unit vectors

Q: A beam of spin-1/2 atoms leaves a Stern–Gerlach magnet whose axis points along a unit vector $n$, and I keep only the atoms deflected "up". They then enter a second magnet with axis $m$. The fraction deflected up again is $(1+\cos\theta)/2$, where $\theta$ is the angle between the axes. I describe both selections by projectors. Your file speaks only of 2 by 2 matrices of complex numbers. Where are the directions in space?

A: Each selection matrix determines a real unit vector, and for a spin-1/2 particle that vector is read as the direction of the magnet's axis. Selecting one spin state means projecting onto a line in $\mathbb{C}^2$, so the matrix $A$ is Hermitian, satisfies $A^2=A$ and has trace one. The claim is that such matrices are exactly
$$P_n=\tfrac12\,(1+n\cdot\sigma),\qquad n\in\mathbb{R}^3,\quad n\cdot n=1,$$
with a unique $n$ for each $A$. Here $n\cdot\sigma=\sum_k n_k\sigma_k$. I number components from zero, as the code does, so $\sigma_0,\sigma_1,\sigma_2$ are the Pauli matrices for $x,y,z$, and $\sigma_0$ is not the identity.

Q: Derive it by hand first.

A: I write $P_n$ for the same expression with any real $n$, of whatever length. Its entries are
$$P_n=\frac12\begin{pmatrix}1+n_2 & n_0-i n_1\\ n_0+i n_1 & 1-n_2\end{pmatrix}.$$
This is Hermitian with trace one. Conversely, let $A$ be Hermitian with trace one. Its diagonal entries are real and sum to one, and $A_{01}=\overline{A_{10}}$. Set
$$n_0=2\,\mathrm{Re}\,A_{10},\qquad n_1=2\,\mathrm{Im}\,A_{10},\qquad n_2=A_{00}-A_{11}.$$
Then $(1+n_2)/2=A_{00}$ and $(1-n_2)/2=A_{11}$, because $A_{00}+A_{11}=1$, and the off-diagonal entries agree by construction. So $A=P_n$.

The vector is unique because the matrix determines it through three traces. When $P_n$ is a state, these are the expectation values of the Pauli matrices, and in that sense $n$ can be measured. The traces are
$$\mathrm{tr}(\sigma_0P_n)=(P_n)_{10}+(P_n)_{01}=n_0,$$
$$\mathrm{tr}(\sigma_1P_n)=-i(P_n)_{10}+i(P_n)_{01}=n_1,$$
$$\mathrm{tr}(\sigma_2P_n)=(P_n)_{00}-(P_n)_{11}=n_2.$$

Q: And the overlap?

A: Multiply the entries and take the trace:
$$\mathrm{tr}(P_nP_m)=\tfrac14\big[(1+n_2)(1+m_2)+(n_0-in_1)(m_0+im_1)+(n_0+in_1)(m_0-im_1)+(1-n_2)(1-m_2)\big].$$
The first and last products add to $2+2n_2m_2$, and the middle two to $2n_0m_0+2n_1m_1$. Hence $\mathrm{tr}(P_nP_m)=(1+n\cdot m)/2$.

If $P_n^2=P_n$, then taking traces gives $(1+n\cdot n)/2=1$, so $n\cdot n=1$. For the converse, suppose $n\cdot n=1$ and square the matrix. The diagonal entries of $P_n^2$ are
$$\tfrac14\big[(1\pm n_2)^2+n_0^2+n_1^2\big]=\tfrac14\big[1\pm2n_2+n\cdot n\big]=\tfrac12(1\pm n_2).$$
The off-diagonal entries are
$$\tfrac14(n_0\mp in_1)\big[(1+n_2)+(1-n_2)\big]=\tfrac12(n_0\mp in_1).$$
So $P_n^2=P_n$.

Q: Fine. Now convince me that the code is about the same objects. Which Pauli matrices does it use?

A: The usual ones, written out in the basis of spin up and spin down along $z$.

In Lean 4 with Mathlib:

```lean
import Mathlib

open Matrix

namespace QubitProjectors

noncomputable section

/-- The three Pauli matrices, in the order x, y, z. -/
def pauli : Fin 3 → Matrix (Fin 2) (Fin 2) ℂ :=
  ![!![0, 1; 1, 0], !![0, -Complex.I; Complex.I, 0], !![1, 0; 0, -1]]
```

The index type `Fin 3` has the elements 0, 1 and 2. A direction is a function `n : Fin 3 → ℝ`, that is, three real numbers. The matrix $P_n$ is called `blochMatrix n`.

```lean
/-- The matrix (1 + n·σ)/2 belonging to a real vector n. -/
def blochMatrix (n : Fin 3 → ℝ) : Matrix (Fin 2) (Fin 2) ℂ :=
  (1 / 2 : ℂ) • (1 + ∑ k, (n k : ℂ) • pauli k)
```

Q: That definition accepts vectors of any length. A vector of length five isn't a spin direction.

A: Correct, and the matrix is then not a state either: its eigenvalues are $(1\pm|n|)/2$, so one of them is negative when $|n|>1$. The definition is left general so that unit length can appear as a conclusion. It is written `n ⬝ᵥ n = 1`, with the ordinary dot product, and it enters only where idempotence does.

The first lemma confirms the matrix of entries that I used above. `fin_cases` runs through the four positions, and `simp` and `ring` do the arithmetic at each.

```lean
/-- The entries of (1 + n·σ)/2 in the basis of spin up and spin down along z. -/
theorem blochMatrix_entries (n : Fin 3 → ℝ) :
    blochMatrix n =
      !![(1 + (n 2 : ℂ)) / 2, ((n 0 : ℂ) - n 1 * Complex.I) / 2;
         ((n 0 : ℂ) + n 1 * Complex.I) / 2, (1 - (n 2 : ℂ)) / 2] := by
  ext i j
  fin_cases i <;> fin_cases j <;>
    simp [blochMatrix, pauli, Fin.sum_univ_three] <;> ring
```

Q: You said that $n$ can be measured. Is that in the file?

A: As a trace identity, yes. For each `k`, the trace of `pauli k * blochMatrix n` is the real number `n k`, regarded as a complex number. When $P_n$ is a state, that is, when $|n|\le 1$, the physical reading of this trace is the mean result of measuring the spin component along axis `k`, in units of $\hbar/2$.

```lean
/-- The trace of the Pauli matrix σ_k times (1 + n·σ)/2 is the component n_k. -/
theorem trace_pauli_mul_blochMatrix (n : Fin 3 → ℝ) (k : Fin 3) :
    (pauli k * blochMatrix n).trace = (n k : ℂ) := by
  rw [blochMatrix_entries]
  fin_cases k
  · simp [pauli, Matrix.trace_fin_two]
    ring
  · simp [pauli, Matrix.trace_fin_two]
    linear_combination (-(n 1 : ℂ)) * Complex.I_sq
  · simp [pauli, Matrix.trace_fin_two]
    ring
```

The three bullets are the three traces computed by hand. For the $y$ component, `linear_combination` supplies $i^2=-1$ through `Complex.I_sq`; `ring` alone treats $i$ as an unknown symbol.

Q: Then comes the step where an arbitrary matrix acquires a real vector. How is reality enforced?

A: By the type of `n` in the next theorem. It says that `A` is Hermitian with trace one if and only if some real vector gives `A = blochMatrix n`.

```lean
/-- A 2 by 2 matrix is Hermitian with trace one exactly when it has the form (1 + n·σ)/2
for some real vector n. -/
theorem hermitian_trace_one_iff (A : Matrix (Fin 2) (Fin 2) ℂ) :
    (A.IsHermitian ∧ A.trace = 1) ↔ ∃ n : Fin 3 → ℝ, A = blochMatrix n := by
  constructor
  · rintro ⟨hA, ht⟩
    -- real and imaginary parts of the Hermiticity and trace conditions
    have h00 := congrArg Complex.im (hA.apply 0 0)
    have h11 := congrArg Complex.im (hA.apply 1 1)
    have hre := congrArg Complex.re (hA.apply 0 1)
    have him := congrArg Complex.im (hA.apply 0 1)
    rw [Matrix.trace_fin_two] at ht
    have htr := congrArg Complex.re ht
    simp only [Complex.star_def, Complex.conj_re, Complex.conj_im, Complex.add_re,
      Complex.one_re] at h00 h11 hre him htr
    refine ⟨![2 * (A 1 0).re, 2 * (A 1 0).im, (A 0 0).re - (A 1 1).re], ?_⟩
    rw [blochMatrix_entries]
    ext i j
    fin_cases i <;> fin_cases j <;> apply Complex.ext <;> simp <;> linarith
  · rintro ⟨n, rfl⟩
    rw [blochMatrix_entries]
    constructor
    · refine Matrix.IsHermitian.ext fun i j => ?_
      fin_cases i <;> fin_cases j <;> apply Complex.ext <;> simp
    · rw [Matrix.trace_fin_two]
      simp
      ring
```

In the forward direction, the proof splits the Hermiticity and trace conditions into real and imaginary parts. The facts `h00` and `h11` make the diagonal real, `hre` and `him` relate the two off-diagonal entries, and `htr` says that the real parts of the diagonal sum to one. The vector after `refine` is the one I read off by hand. The entries are then compared by `simp`, with `linarith` settling what remains. The reverse direction inspects the explicit entries.

Q: What if I drop Hermiticity but keep the other two conditions? An idempotent of trace one still projects onto a line.

A: It does, but possibly at a slant. Take
$$A=\begin{pmatrix}1&1\\0&0\end{pmatrix}.$$
It has trace one and $A^2=A$, yet $A_{01}\neq\overline{A_{10}}$, so it is not $P_n$ for any real $n$. Solving for the coefficients anyway gives $(1,i,1)$, which is not a direction in space.

Q: Now the overlap formula. Does it need unit vectors?

A: No. It holds for every pair of real vectors.

```lean
/-- The overlap of two matrices of Bloch form is tr(P_n P_m) = (1 + n·m)/2. -/
theorem trace_blochMatrix_mul (n m : Fin 3 → ℝ) :
    (blochMatrix n * blochMatrix m).trace = (1 + ((n ⬝ᵥ m : ℝ) : ℂ)) / 2 := by
  simp only [blochMatrix_entries]
  simp [Matrix.trace_fin_two, dotProduct, Fin.sum_univ_three]
  linear_combination (-((n 1 : ℂ) * m 1 / 2)) * Complex.I_sq
```

The left side is a complex trace, so the real dot product is converted to a complex number on the right. The proof expands the trace of the product as I did, and again $i^2=-1$ finishes it.

For unit vectors, $n\cdot m=\cos\theta$, and the Born rule reads the overlap as the probability that an atom prepared in the state $P_n$ is deflected up by an ideal second magnet with axis $m$. Over many atoms, this is your fraction. The Born rule is the physical input here; the theorem supplies the value of the trace. At the extremes, $m=n$ gives 1 and every atom passes, while $m=-n$ gives 0. Opposite directions in space thus belong to orthogonal spin states.

Q: So where is the classification I asked for at the start?

A: Here. On the left stand the three conditions: Hermitian, trace one, and `A * A = A`. On the right, `∃!` says that there is exactly one real vector with `n ⬝ᵥ n = 1` and `A = blochMatrix n`.

```lean
/-- A 2 by 2 matrix is a Hermitian idempotent of trace one exactly when it equals
(1 + n·σ)/2 for a real unit vector n, and this n is unique. -/
theorem projector_iff_unit_vector (A : Matrix (Fin 2) (Fin 2) ℂ) :
    (A.IsHermitian ∧ A.trace = 1 ∧ A * A = A) ↔
      ∃! n : Fin 3 → ℝ, n ⬝ᵥ n = 1 ∧ A = blochMatrix n := by
  constructor
  · rintro ⟨hA, ht, hid⟩
    obtain ⟨n, rfl⟩ := (hermitian_trace_one_iff A).mp ⟨hA, ht⟩
    refine ⟨n, ⟨?_, rfl⟩, ?_⟩
    · -- the trace of P² = P fixes the length of n
      have h := trace_blochMatrix_mul n n
      rw [hid, ht] at h
      have h2 : ((n ⬝ᵥ n : ℝ) : ℂ) = 1 := by linear_combination (-2) * h
      exact_mod_cast h2
    · -- the spin expectation values determine n
      rintro m ⟨-, hm⟩
      funext k
      have h := trace_pauli_mul_blochMatrix n k
      rw [hm, trace_pauli_mul_blochMatrix m k] at h
      exact_mod_cast h
  · rintro ⟨n, ⟨hn, rfl⟩, -⟩
    obtain ⟨hH, ht⟩ := (hermitian_trace_one_iff (blochMatrix n)).mpr ⟨n, rfl⟩
    refine ⟨hH, ht, ?_⟩
    have hc : (n 0 : ℂ) * n 0 + n 1 * n 1 + n 2 * n 2 = 1 := by
      simp only [dotProduct, Fin.sum_univ_three] at hn
      exact_mod_cast hn
    rw [blochMatrix_entries]
    ext i j
    fin_cases i <;> fin_cases j <;>
      simp [Matrix.mul_apply, Fin.sum_univ_two] <;>
      first
        | ring1
        | linear_combination hc / 4 - ((n 1 : ℂ) ^ 2 / 4) * Complex.I_sq
```

Going from left to right, the previous classification provides `n`. Substituting $P_n^2=P_n$ into the overlap formula with $m=n$ then gives unit length. For uniqueness, suppose that `m` yields the same matrix. The expectation values of the Pauli matrices then agree, so the components agree one by one. This argument never uses the length of `m`, so no vector of another length gives the same matrix either.

Going from right to left, Hermiticity and trace one are already known, and only idempotence remains. The fact `hc` is $n\cdot n=1$ written in complex numbers. It is needed for the diagonal entries of the square, while the off-diagonal ones follow by algebra alone, as in the calculation by hand.

Q: Why ask for trace one at all? A projector is a projector.

A: The zero matrix and the identity are also Hermitian idempotents, with traces 0 and 2. They stand for "never" and "always" and single out no direction. Dropping idempotence instead lets in $n=0$, the matrix $\tfrac12\cdot 1$ of an unpolarised beam.

Q: I would also like to know whether nearby directions give nearby projectors.

A: They do, with a fixed conversion factor. Because $P_n-P_m$ is Hermitian, the square of the Hilbert–Schmidt distance is $\mathrm{tr}\big((P_n-P_m)^2\big)$, and this is half the squared Euclidean distance. Expanding the square and using the overlap formula for each term gives
$$\frac{1+n\cdot n}{2}+\frac{1+m\cdot m}{2}-2\cdot\frac{1+n\cdot m}{2}=\frac{(n-m)\cdot(n-m)}{2}.$$

```lean
/-- The trace of the squared difference of two matrices of Bloch form is half the squared Euclidean
distance of their vectors. -/
theorem trace_sq_sub_blochMatrix (n m : Fin 3 → ℝ) :
    ((blochMatrix n - blochMatrix m) * (blochMatrix n - blochMatrix m)).trace =
      (((n - m) ⬝ᵥ (n - m) : ℝ) : ℂ) / 2 := by
  simp only [sub_mul, mul_sub, Matrix.trace_sub, trace_blochMatrix_mul, dotProduct,
    Fin.sum_univ_three, Pi.sub_apply]
  push_cast
  ring
```

The proof is the same expansion: `sub_mul` and `mul_sub` multiply out the brackets, `trace_blochMatrix_mul` evaluates the traces, and `ring` collects the result.

Q: One doubt remains. The labels $x,y,z$ were put in by hand through the Pauli matrices. Why should the dot product of these vectors mean anything geometrical?

A: Because it survives every change of basis in the spin space. Let $U$ be unitary, with conjugate transpose $U^\dagger$, written `Uᴴ` in the code. The matrix $UP_nU^\dagger$ is Hermitian, since $(UP_nU^\dagger)^\dagger=UP_n^\dagger U^\dagger=UP_nU^\dagger$. Its trace is $\mathrm{tr}(U^\dagger UP_n)=1$. It is therefore $P_{R(n)}$ for some real vector $R(n)$. Furthermore,
$$\mathrm{tr}(P_{R(n)}P_{R(m)})=\mathrm{tr}(UP_nU^\dagger UP_mU^\dagger)=\mathrm{tr}(P_nP_m),$$
and the overlap formula on both sides gives $R(n)\cdot R(m)=n\cdot m$.

```lean
/-- Conjugation by a unitary U sends each (1 + n·σ)/2 to (1 + R(n)·σ)/2, where the map R
of real vectors preserves all scalar products. -/
theorem unitary_preserves_dotProduct (U : Matrix (Fin 2) (Fin 2) ℂ)
    (hU : U ∈ Matrix.unitaryGroup (Fin 2) ℂ) :
    ∃ R : (Fin 3 → ℝ) → (Fin 3 → ℝ),
      (∀ n, U * blochMatrix n * Uᴴ = blochMatrix (R n)) ∧
      ∀ n m, R n ⬝ᵥ R m = n ⬝ᵥ m := by
  have hU' : Uᴴ * U = 1 := Matrix.mem_unitaryGroup_iff'.mp hU
  -- conjugation keeps the matrix Hermitian with trace one, so it has Bloch form again
  have hex : ∀ n, ∃ r, U * blochMatrix n * Uᴴ = blochMatrix r := by
    intro n
    obtain ⟨hH, ht⟩ := (hermitian_trace_one_iff (blochMatrix n)).mpr ⟨n, rfl⟩
    refine (hermitian_trace_one_iff _).mp ⟨?_, ?_⟩
    · show (U * blochMatrix n * Uᴴ)ᴴ = U * blochMatrix n * Uᴴ
      rw [Matrix.conjTranspose_mul, Matrix.conjTranspose_mul,
        Matrix.conjTranspose_conjTranspose, hH.eq, mul_assoc]
    · rw [Matrix.trace_mul_comm, ← mul_assoc, hU', one_mul, ht]
  choose R hR using hex
  refine ⟨R, hR, fun n m => ?_⟩
  -- the overlap is unchanged, because the inner factors cancel
  have hprod : blochMatrix (R n) * blochMatrix (R m) =
      U * (blochMatrix n * blochMatrix m) * Uᴴ := by
    rw [← hR n, ← hR m]
    calc U * blochMatrix n * Uᴴ * (U * blochMatrix m * Uᴴ)
        = U * blochMatrix n * (Uᴴ * U) * blochMatrix m * Uᴴ := by
          simp only [mul_assoc]
      _ = U * (blochMatrix n * blochMatrix m) * Uᴴ := by
          rw [hU', mul_one, mul_assoc U]
  have htr : (blochMatrix (R n) * blochMatrix (R m)).trace =
      (blochMatrix n * blochMatrix m).trace := by
    rw [hprod, Matrix.trace_mul_comm, ← mul_assoc, hU', one_mul]
  rw [trace_blochMatrix_mul, trace_blochMatrix_mul] at htr
  have h : ((R n ⬝ᵥ R m : ℝ) : ℂ) = ((n ⬝ᵥ m : ℝ) : ℂ) := by
    linear_combination 2 * htr
  exact_mod_cast h

end

end QubitProjectors
```

The theorem says that for each unitary `U` there is a map `R` of real vectors with both properties. In the proof, `hex` finds a vector for each `n`, and `choose` gathers these vectors into the map `R`. The `calc` block cancels the inner factors $U^\dagger U$, and `htr` is the equality of overlaps.

Q: So $R$ is a rotation?

A: The theorem gives preservation of all scalar products, and hence of lengths and angles. It says nothing about orientation, so it does not by itself tell a rotation from a reflection. In fact $R$ is always a rotation, but showing this takes a further argument that is not in the file.

Q: Then what should I take the statement to cover, physically?

A: Directions of a single two-level system. For a spin-1/2 particle, $n$ is an axis in ordinary space. For another two-level system, such as a pair of atomic levels, it is a direction in an abstract three-dimensional space. Tying $n$ to a laboratory axis takes the physical identification of $\hbar\sigma_k/2$ with the spin components, which the matrices alone do not contain. Larger spins and several qubits need larger matrices, and these theorems do not treat them.

```lean
#print axioms QubitProjectors.projector_iff_unit_vector
-- 'QubitProjectors.projector_iff_unit_vector' depends on axioms: [propext, Classical.choice, Quot.sound]
#print axioms QubitProjectors.trace_sq_sub_blochMatrix
-- 'QubitProjectors.trace_sq_sub_blochMatrix' depends on axioms: [propext, Classical.choice, Quot.sound]
#print axioms QubitProjectors.unitary_preserves_dotProduct
-- 'QubitProjectors.unitary_preserves_dotProduct' depends on axioms: [propext, Classical.choice, Quot.sound]
```
